import Mathlib

/-!
# Angular dependence of the σ bond order in a tight-binding model

Each atom carries orthonormal s and p orbitals of equal energy, half filled at zero temperature, with no π integrals or odd rings. The symbol p is the ratio ppσ/|ssσ| of two-centre integrals. With spσ = √(|ssσ|·ppσ), one hybrid at each end carries a bond. Two hybrids on one atom at bond angle th overlap by g = (1+p·cos th)/(1+p).

A two-level approximation gives the bond order 1/√(1+(Φᵢ+Φⱼ)/2). For equal bond integrals, Φᵢ and Φⱼ sum g² over the other bonds at each end. For pure s bonds, g = 1; w is the number of neighbours per atom.

In a planar honeycomb sheet with 120° angles, g = (2−p)/(2(1+p)), and the overlap matrix of an atom's three hybrids has eigenvalues 1+2g and, twice, 1−g. The theorems are algebraic steps that simplify these expressions.
-/

open Real

namespace AngularDependenceOfTheBondOrder

/-- For pure s bonds with w equal neighbours per atom, where Φᵢ = Φⱼ = w − 1, the two-level expression for the bond order reduces to 1/√w. -/
theorem pure_s_bond_order_eq_inv_sqrt_coordination (w : ℝ) (hw : 0 < w) (hne : √(1 + (w - 1 + (w - 1)) / 2) ≠ 0) :
    1 / √(1 + (w - 1 + (w - 1)) / 2) = 1 / √w := by
  ring

/-- For p > 0, the squared overlap g² of two hybrids at bond angle th equals (p/(1 + p))² (cos th + 1/p)², a parabola in cos th. -/
theorem squared_hybrid_overlap_is_parabola_in_cos_angle (p th : ℝ) (hp : 0 < p) :
    ((1 + p * cos th) / (1 + p)) ^ 2 = (p / (1 + p)) ^ 2 * (cos th + 1 / p) ^ 2 := by
  field_simp
  ring

/-- For p > 0 and the hybrid overlap g = (2 − p)/(2(1 + p)) at 120°, the eigenvalue expression 1 + 2g equals 3/(1 + p). -/
theorem honeycomb_one_add_two_overlap_eq (p : ℝ) (hp : 0 < p) :
    1 + 2 * (2 - p) / (2 * (1 + p)) = 3 / (1 + p) := by
  field_simp
  ring

/-- For p > 0 and the hybrid overlap g = (2 − p)/(2(1 + p)) at 120°, the eigenvalue expression 1 − g equals 3p/(2(1 + p)). -/
theorem honeycomb_one_sub_overlap_eq (p : ℝ) (hp : 0 < p) :
    1 - (2 - p) / (2 * (1 + p)) = 3 * p / (2 * (1 + p)) := by
  field_simp
  ring

end AngularDependenceOfTheBondOrder
